import Mathlib

/-!
# Tangent extrapolation of the threshold voltage of a germanium pMOSFET with mobility attenuation

A germanium p-channel MOSFET is modelled by drift in a strongly inverted, gradual channel with bias-independent threshold and gate capacitance. Here u = −V_GS, v = −V_DS, and ut is minus the signed threshold voltage. The overdrive is x = u − ut − v/2, the mobility is μ₀/(1 + th·x), and, for x > v/2, the current is I = b·v·x/(1 + th·x), with mobility attenuation coefficient th and gain factor b. The transconductance is g = ∂I/∂u = ∂I/∂x at fixed v. Two readings at overdrives x and x + dl have ratios I/g equal to pa and pb, respectively. A drain leakage current independent of gate voltage is written b·v·ell. A series resistance rr, split equally between source and drain, carries the current z; when it is present, th is the coefficient of the channel alone.
-/

open Real

namespace TangentExtrapolationOfTheThresholdVoltage

/-- The derivative of the current with respect to the overdrive is g = b·v/(1 + th·x)². -/
theorem transconductance_formula (x th b v : ℝ) (hx : 0 < x) (hth : 0 < th) (hb : 0 < b) (hv : 0 < v) :
    deriv (fun x ↦ b * v * x / (1 + th * x)) x = b * v / (1 + th * x) ^ 2 := by
  have hder : HasDerivAt (fun x ↦ b * v * x / (1 + th * x)) _ x :=
    ((hasDerivAt_id' _).const_mul (b * v)).fun_div (((hasDerivAt_id' _).const_mul th).const_add 1) (by positivity)
  rw [hder.deriv]
  ring

/-- The ratio of current to transconductance is I/g = x(1 + th·x), independent of gain factor and drain bias at given overdrive. -/
theorem current_over_transconductance (x th b v : ℝ) (hx : 0 < x) (hth : 0 < th) (hb : 0 < b) (hv : 0 < v)
    (hne : deriv (fun x ↦ b * v * x / (1 + th * x)) x ≠ 0) :
    b * v * x / (1 + th * x) / deriv (fun x ↦ b * v * x / (1 + th * x)) x = x * (1 + th * x) := by
  have hder : HasDerivAt (fun x ↦ b * v * x / (1 + th * x)) _ x :=
    ((hasDerivAt_id' _).const_mul (b * v)).fun_div (((hasDerivAt_id' _).const_mul th).const_add 1) (by positivity)
  rw [hder.deriv]
  field_simp
  ring

/-- The tangent to the transfer characteristic I(u) at overdrive x reaches zero current at u = ut + v/2 − th·x². -/
theorem tangent_intercept_on_gate_voltage_axis (x th b v ut : ℝ) (hx : 0 < x) (hth : 0 < th) (hb : 0 < b) (hv : 0 < v) (hut : 0 < ut)
    (hne : deriv (fun u ↦ b * v * (u - ut - v / 2) / (1 + th * (u - ut - v / 2))) (ut + v / 2 + x) ≠ 0)
    (hne1 : 1 + th * (ut + v / 2 + x - ut - v / 2) ≠ 0) :
    ut + v / 2 + x - b * v * (ut + v / 2 + x - ut - v / 2) / (1 + th * (ut + v / 2 + x - ut - v / 2)) / deriv (fun u ↦ b * v * (u - ut - v / 2) / (1 + th * (u - ut - v / 2))) (ut + v / 2 + x) = ut + v / 2 - th * x ^ 2 := by
  have hder : HasDerivAt (fun u ↦ b * v * (u - ut - v / 2) / (1 + th * (u - ut - v / 2))) _ (ut + v / 2 + x) :=
    ((((hasDerivAt_id' _).sub_const ut).sub_const (v / 2)).const_mul (b * v)).fun_div (((((hasDerivAt_id' _).sub_const ut).sub_const (v / 2)).const_mul th).const_add 1) (by positivity)
  rw [hder.deriv]
  field_simp
  ring

/-- In (pb − x − dl)x² − (pa − x)(x + dl)², the expression that results from eliminating th between two readings, the cubic terms cancel. It equals (pb − pa + dl)x² − dl(2pa − dl)x − pa·dl². -/
theorem two_reading_condition_is_quadratic_in_overdrive (x dl pa pb : ℝ) (hx : 0 < x) (hdl : 0 < dl) (hpa : 0 < pa) (hpb : 0 < pb) :
    (pb - x - dl) * x ^ 2 - (pa - x) * (x + dl) ^ 2 = (pb - pa + dl) * x ^ 2 - dl * (2 * pa - dl) * x - pa * dl ^ 2 := by
  ring

/-- The combination I²/g equals b·v·x² and does not contain the attenuation coefficient. -/
theorem current_squared_over_transconductance_free_of_attenuation (x th b v : ℝ) (hx : 0 < x) (hth : 0 < th) (hb : 0 < b) (hv : 0 < v)
    (hne : deriv (fun x ↦ b * v * x / (1 + th * x)) x ≠ 0) :
    (b * v * x / (1 + th * x)) ^ 2 / deriv (fun x ↦ b * v * x / (1 + th * x)) x = b * v * x ^ 2 := by
  have hder : HasDerivAt (fun x ↦ b * v * x / (1 + th * x)) _ x :=
    ((hasDerivAt_id' _).const_mul (b * v)).fun_div (((hasDerivAt_id' _).const_mul th).const_add 1) (by positivity)
  rw [hder.deriv]
  field_simp
  ring

/-- The denominator (1 + 2th·x)(x + dl)² − (1 + 2th(x + dl))x², which arises in solving two readings for the errors of threshold and attenuation coefficient, equals dl times 2x + dl + 2th·x(x + dl). -/
theorem error_propagation_denominator_factors (x th dl : ℝ) (hx : 0 < x) (hth : 0 < th) (hdl : 0 < dl) :
    (1 + 2 * th * x) * (x + dl) ^ 2 - (1 + 2 * th * (x + dl)) * x ^ 2 = dl * (2 * x + dl + 2 * th * x * (x + dl)) := by
  ring

/-- With the model ratios I/g at overdrives x and x + dl, the sum of dl² and four times their product is the square of 2x + dl + 2th·x(x + dl). -/
theorem two_reading_radicand_is_perfect_square (x th dl : ℝ) (hx : 0 < x) (hth : 0 < th) (hdl : 0 < dl) :
    dl ^ 2 + 4 * x * (1 + th * x) * (x + dl) * (1 + th * (x + dl)) = (2 * x + dl + 2 * th * x * (x + dl)) ^ 2 := by
  ring

/-- The current plus the leakage b·v·ell has the same form as the current alone, with overdrive x + ell/(1 + th·ell), attenuation coefficient th(1 + th·ell) and gain factor b(1 + th·ell)². -/
theorem leakage_preserves_form_of_current_law (x th b v ell : ℝ) (hx : 0 < x) (hth : 0 < th) (hb : 0 < b) (hv : 0 < v) (hell : 0 < ell) :
    b * v * x / (1 + th * x) + b * v * ell = b * (1 + th * ell) ^ 2 * v * (x + ell / (1 + th * ell)) / (1 + th * (1 + th * ell) * (x + ell / (1 + th * ell))) := by
  field_simp
  ring

/-- With the gate drive reduced to u − z·rr/2 and the drain bias to v − z·rr, the overdrive is still u − ut − v/2. -/
theorem symmetric_series_resistance_leaves_overdrive_unchanged (v u ut rr z : ℝ) (hv : 0 < v) (hu : 0 < u) (hut : 0 < ut) (hrr : 0 < rr) (hz : 0 < z) :
    u - z * rr / 2 - ut - (v - z * rr) / 2 = u - ut - v / 2 := by
  ring

/-- The current I = b·v·x/(1 + (th + b·rr)x), with attenuation coefficient th + b·rr, satisfies the channel equation at the reduced drain bias, I = b·x(v − I·rr)/(1 + th·x). -/
theorem series_resistance_adds_to_attenuation_coefficient (x th b v rr : ℝ) (hx : 0 < x) (hth : 0 < th) (hb : 0 < b) (hv : 0 < v) (hrr : 0 < rr) :
    b * x * (v - b * v * x / (1 + (th + b * rr) * x) * rr) / (1 + th * x) = b * v * x / (1 + (th + b * rr) * x) := by
  field_simp
  ring

end TangentExtrapolationOfTheThresholdVoltage
